import Mathlib

/-!
# Small-cell renormalisation of percolation: majority cell, Wheatstone bridge and chain

Sites or bonds of a lattice are independently open with probability p, and each small cell is replaced by one coarse element. On the triangular lattice, a three-site cell is open when at least two of its sites are, which has probability Rt. On the square lattice, a coarse bond is open when open bonds cross a Wheatstone bridge: two rows, each with a left and a right arm, joined by a middle bond. The crossing probability is Uo with the middle bond open, Vc with it closed, and Rb overall. On a chain with 0 < p < 1, xiC = −1/log p is the connectivity length in lattice spacings, log being the natural logarithm. Merging two chain bonds into one, open when both are, replaces p by p². The expressions for Rt, Uo, Vc, Rb and xiC are taken as premises.
-/

open Real

namespace SmallCellRenormalisationOfPercolationMajority

/-- For the majority rule Rt = 3p² − 2p³, the change in one step, Rt − p, factorises as p(1 − p)(2p − 1). -/
theorem majority_map_minus_p_factorisation (p Rt : ℝ) (hp : 0 < p) (eRt : Rt = 3 * p ^ 2 - 2 * p ^ 3) :
    Rt - p = p * (1 - p) * (2 * p - 1) := by
  subst eRt
  ring

/-- With the middle bond open, the crossing probability Uo = (1 − (1 − p)²)² expands to 4p² − 4p³ + p⁴. -/
theorem crossing_with_middle_bond_open_expansion (p Uo : ℝ) (hp : 0 < p) (eUo : Uo = (1 - (1 - p) ^ 2) ^ 2) :
    Uo = 4 * p ^ 2 - 4 * p ^ 3 + p ^ 4 := by
  subst eUo
  ring

/-- With the middle bond closed, the crossing probability Vc = 1 − (1 − p²)² expands to 2p² − p⁴. -/
theorem crossing_with_middle_bond_closed_expansion (p Vc : ℝ) (hp : 0 < p) (eVc : Vc = 1 - (1 - p ^ 2) ^ 2) :
    Vc = 2 * p ^ 2 - p ^ 4 := by
  subst eVc
  ring

/-- Weighting Uo by p and Vc by 1 − p, the probabilities that the middle bond is open and closed, gives the bridge polynomial Rb = 2p² + 2p³ − 5p⁴ + 2p⁵. -/
theorem weighted_crossing_probabilities_give_bridge_map (p Rb Uo Vc : ℝ) (hp : 0 < p) (eRb : Rb = 2 * p ^ 2 + 2 * p ^ 3 - 5 * p ^ 4 + 2 * p ^ 5)
    (eUo : Uo = (1 - (1 - p) ^ 2) ^ 2) (eVc : Vc = 1 - (1 - p ^ 2) ^ 2) :
    p * Uo + (1 - p) * Vc = Rb := by
  subst eVc eUo eRb
  ring

/-- The crossing probability with the middle bond open, evaluated at 1 − p, equals 1 − Vc, where Vc is the crossing probability at p with the middle bond closed. -/
theorem middle_open_crossing_at_one_minus_p_complements_middle_closed (p Vc : ℝ) (hp : 0 < p) (eVc : Vc = 1 - (1 - p ^ 2) ^ 2) :
    (1 - (1 - (1 - p)) ^ 2) ^ 2 = 1 - Vc := by
  subst eVc
  ring

/-- The bridge polynomial evaluated at 1 − p equals 1 − Rb, where Rb is its value at p. -/
theorem bridge_map_complement_symmetry (p Rb : ℝ) (hp : 0 < p) (eRb : Rb = 2 * p ^ 2 + 2 * p ^ 3 - 5 * p ^ 4 + 2 * p ^ 5) :
    2 * (1 - p) ^ 2 + 2 * (1 - p) ^ 3 - 5 * (1 - p) ^ 4 + 2 * (1 - p) ^ 5 = 1 - Rb := by
  subst eRb
  ring

/-- For the bridge, the change in one step, Rb − p, factorises as p(1 − p)(2p − 1)(1 + p − p²). -/
theorem bridge_map_minus_p_factorisation (p Rb : ℝ) (hp : 0 < p) (eRb : Rb = 2 * p ^ 2 + 2 * p ^ 3 - 5 * p ^ 4 + 2 * p ^ 5) :
    Rb - p = p * (1 - p) * (2 * p - 1) * (1 + p - p ^ 2) := by
  subst eRb
  ring

/-- Replacing p by p² in the chain's connectivity length xiC = −1/log p gives xiC/2, provided p is positive and the logarithms are nonzero. -/
theorem chain_connectivity_length_halves_when_p_is_squared (p xiC : ℝ) (hp : 0 < p) (hne : log p ≠ 0) (hne1 : log (p ^ 2) ≠ 0)
    (exiC : xiC = (-1) / log p) :
    (-1) / log (p ^ 2) = xiC / 2 := by
  subst exiC
  simp
  ring

end SmallCellRenormalisationOfPercolationMajority
